import Mathlib

/-!
# Copper depletion of a liquid Sn–Cu solder on nickel: mass balances and volume per wetted area

A uniform liquid Sn–Cu solder, the only Cu source, with initial Cu mass fraction wa, wets a nickel pad. P = (Cu₁₋ₓNiₓ)₆Sn₅, with x = xa and Cu and Ni mass fractions fa and ga, grows, taking Cu and Sn from the liquid and Ni from the pad. When the liquid's Cu mass fraction falls to wb (the switch), Q = Ni₃Sn₄, with Ni mass fraction gb, appears and P is assumed to detach. The masses of P and Q divided by the initial liquid mass are ua and va. For an ideal liquid with Cu mole fraction X, converting a formula unit of P into Q changes the Gibbs energy by ΔG, with dΔG/dX = k_BT[6(1−x)−(11−14x)X]/[X(1−X)]. For spherical solder caps, ba is the height; aa is the pad radius in the cap theorem but the pad diameter in the hemisphere theorem.
-/

open Real

namespace CopperDepletionOfALiquidSn

/-- At the Cu mole fraction X = 1/2, the numerator 6(1 − xa) − (11 − 14·xa)X in dΔG/dX equals xa + 1/2. -/
theorem gibbs_slope_numerator_at_half_mole_fraction (xa : ℝ) (hxa : 0 < xa) :
    6 * (1 - xa) - (11 - 14 * xa) / 2 = xa + 1 / 2 := by
  ring

/-- The Cu mass fraction of the liquid before the switch, (wa − fa·ua)/(1 − (1 − ga)·ua), has the derivative −(fa − (1 − ga)·wa)/(1 − (1 − ga)·ua)² with respect to the relative mass ua of P. -/
theorem deriv_liquid_copper_fraction_wrt_layer_mass (wa fa ga ua : ℝ) (hwa : 0 < wa) (hfa : 0 < fa) (hga : 0 < ga) (hua : 0 < ua)
    (hne : 1 - (1 - ga) * ua ≠ 0) (hne1 : (1 - (1 - ga) * ua) ^ 2 ≠ 0) :
    deriv (fun ua ↦ (wa - fa * ua) / (1 - (1 - ga) * ua)) ua = (-(fa - (1 - ga) * wa)) / (1 - (1 - ga) * ua) ^ 2 := by
  have hder : HasDerivAt (fun ua ↦ (wa - fa * ua) / (1 - (1 - ga) * ua)) _ ua :=
    (((hasDerivAt_id' _).const_mul fa).const_sub wa).fun_div (((hasDerivAt_id' _).const_mul (1 - ga)).const_sub 1) hne
  rw [hder.deriv]
  ring

/-- With w = (wa − fa·ua)/(1 − (1 − ga)·ua) the Cu mass fraction of the liquid, the drop wa − w from the initial value equals (fa − (1 − ga)·w)·ua. -/
theorem drop_in_liquid_copper_fraction (wa fa ga ua : ℝ) (hwa : 0 < wa) (hfa : 0 < fa) (hga : 0 < ga) (hua : 0 < ua)
    (hne : 1 - (1 - ga) * ua ≠ 0) :
    wa - (wa - fa * ua) / (1 - (1 - ga) * ua) = (fa - (1 - ga) * (wa - fa * ua) / (1 - (1 - ga) * ua)) * ua := by
  grind

/-- When the relative mass of P is (wa − wb)/(fa − (1 − ga)·wb), the mass balance gives the liquid the Cu mass fraction wb of the switch. -/
theorem critical_layer_mass_gives_switch_composition (wa wb fa ga : ℝ) (hwa : 0 < wa) (hwb : 0 < wb) (hfa : 0 < fa) (hga : 0 < ga)
    (hne : 1 - (1 - ga) * ((wa - wb) / (fa - (1 - ga) * wb)) ≠ 0)
    (hne1 : fa - (1 - ga) * wb ≠ 0) :
    (wa - fa * ((wa - wb) / (fa - (1 - ga) * wb))) / (1 - (1 - ga) * ((wa - wb) / (fa - (1 - ga) * wb))) = wb := by
  grind

/-- The relative mass of P at the switch, (wa − wb)/(fa − (1 − ga)·wb), has the derivative −(fa − (1 − ga)·wa)/(fa − (1 − ga)·wb)² with respect to the switch composition wb. -/
theorem deriv_critical_layer_mass_wrt_switch_composition (wa wb fa ga : ℝ) (hwa : 0 < wa) (hwb : 0 < wb) (hfa : 0 < fa) (hga : 0 < ga)
    (hne : fa - (1 - ga) * wb ≠ 0) (hne1 : (fa - (1 - ga) * wb) ^ 2 ≠ 0) :
    deriv (fun wb ↦ (wa - wb) / (fa - (1 - ga) * wb)) wb = (-(fa - (1 - ga) * wa)) / (fa - (1 - ga) * wb) ^ 2 := by
  have hder : HasDerivAt (fun wb ↦ (wa - wb) / (fa - (1 - ga) * wb)) _ wb :=
    ((hasDerivAt_id' _).const_sub wa).fun_div (((hasDerivAt_id' _).const_mul (1 - ga)).const_sub fa) hne
  rw [hder.deriv]
  ring

/-- When Q has the relative mass va and P has the relative mass (wa − wb + (1 − gb)·wb·va)/(fa − (1 − ga)·wb), the mass balance that includes the Sn removed by Q gives the liquid the Cu mass fraction wb. -/
theorem compound_masses_keep_liquid_at_switch_composition (wa wb fa ga gb va : ℝ) (hwa : 0 < wa) (hwb : 0 < wb) (hfa : 0 < fa) (hga : 0 < ga)
    (hgb : 0 < gb) (hva : 0 < va)
    (hne : 1 - (1 - ga) * ((wa - wb + (1 - gb) * wb * va) / (fa - (1 - ga) * wb)) - (1 - gb) * va ≠ 0)
    (hne1 : fa - (1 - ga) * wb ≠ 0) :
    (wa - fa * ((wa - wb + (1 - gb) * wb * va) / (fa - (1 - ga) * wb))) / (1 - (1 - ga) * ((wa - wb + (1 - gb) * wb * va) / (fa - (1 - ga) * wb)) - (1 - gb) * va) = wb := by
  grind

/-- For a spherical cap of height ba on a pad of radius aa, the volume π·ba·(3aa² + ba²)/6 divided by the wetted area π·aa² equals ba/2 + 2ba³/(3d²), where d = 2aa is the pad diameter. -/
theorem spherical_cap_volume_per_wetted_area (aa ba : ℝ) (haa : 0 < aa) (hba : 0 < ba) :
    π * ba * (3 * aa ^ 2 + ba ^ 2) / 6 / (π * aa ^ 2) = ba / 2 + 2 * ba ^ 3 / (3 * (2 * aa) ^ 2) := by
  field_simp
  ring

/-- For a hemisphere on a pad of diameter aa, whose height is aa/2, the spherical-cap expression for the volume per wetted area equals aa/3. -/
theorem hemisphere_volume_per_wetted_area (aa : ℝ) (haa : 0 < aa) :
    aa / 2 / 2 + 2 * (aa / 2) ^ 3 / (3 * aa ^ 2) = aa / 3 := by
  field_simp
  ring

end CopperDepletionOfALiquidSn
